import Mathlib

/-!
# Read disturbance in a DRAM row: activation count and time to failure

A DRAM row is periodically opened and closed, and a cell in a neighbouring row loses charge. Each activation removes the mean charge q, and a constant mean current J removes further charge only while the row is open. There is no other charge loss, and the cell is not restored during the cycles. Its read fails once the total charge loss reaches the critical value Q. In each cycle the row is open for the time t and closed for the time o; t1 and t2 are two values of the open time. P is the cycle period where this is held fixed. The threshold number of activations, treated as a real number, is Q/(q + J·t), and the time to failure is this number times the cycle period. Removed charges count as positive.
-/

open Real

namespace ReadDisturbanceInADramRow

/-- The logarithmic slope of the threshold number of activations with respect to the open time is −J·t/(q + J·t). This is minus the share of the charge loss per cycle that is due to the open-row current. -/
theorem log_slope_of_threshold_activations (q J t Q : ℝ) (hq : 0 < q) (hJ : 0 < J) (ht : 0 < t) (hQ : 0 < Q) :
    t * deriv (fun t ↦ log (Q / (q + J * t))) t = (-J) * t / (q + J * t) := by
  have hder : HasDerivAt (fun t ↦ log (Q / (q + J * t))) _ t :=
    ((hasDerivAt_const _ Q).fun_div (((hasDerivAt_id' _).const_mul J).const_add q) (by positivity)).log (by positivity)
  rw [hder.deriv]
  field_simp
  ring

/-- At fixed closed time o, the derivative of the time to failure with respect to the open time t is Q·(q − J·o)/(q + J·t)². -/
theorem deriv_time_to_failure_at_fixed_closed_time (q J t o Q : ℝ) (hq : 0 < q) (hJ : 0 < J) (ht : 0 < t) (ho : 0 < o) (hQ : 0 < Q) :
    deriv (fun t ↦ Q * (t + o) / (q + J * t)) t = Q * (q - J * o) / (q + J * t) ^ 2 := by
  have hder : HasDerivAt (fun t ↦ Q * (t + o) / (q + J * t)) _ t :=
    (((hasDerivAt_id' _).add_const o).const_mul Q).fun_div (((hasDerivAt_id' _).const_mul J).const_add q) (by positivity)
  rw [hder.deriv]
  ring

/-- For the same closed time o, the time to failure at open time t2 minus that at open time t1 equals Q·(t2 − t1)·(q − J·o)/((q + J·t1)·(q + J·t2)). -/
theorem time_to_failure_difference_for_two_open_times (q J o Q t1 t2 : ℝ) (hq : 0 < q) (hJ : 0 < J) (ho : 0 < o) (hQ : 0 < Q) (ht1 : 0 < t1)
    (ht2 : 0 < t2) :
    Q * (t2 + o) / (q + J * t2) - Q * (t1 + o) / (q + J * t1) = Q * (t2 - t1) * (q - J * o) / ((q + J * t1) * (q + J * t2)) := by
  field_simp
  ring

/-- The charge loss per cycle divided by the cycle period is a weighted mean of q/o and J. The weight of J is the fraction of the cycle during which the row is open. -/
theorem mean_disturbance_current_as_weighted_mean (q J t o : ℝ) (hq : 0 < q) (hJ : 0 < J) (ht : 0 < t) (ho : 0 < o) :
    (q + J * t) / (t + o) = (1 - t / (t + o)) * q / o + t / (t + o) * J := by
  field_simp
  ring

/-- At fixed cycle period P, the derivative of the time to failure with respect to the open time t is −P·Q·J/(q + J·t)². -/
theorem deriv_time_to_failure_at_fixed_period (q J t Q P : ℝ) (hq : 0 < q) (hJ : 0 < J) (ht : 0 < t) (hQ : 0 < Q) (hP : 0 < P) :
    deriv (fun t ↦ P * Q / (q + J * t)) t = (-P) * Q * J / (q + J * t) ^ 2 := by
  have hder : HasDerivAt (fun t ↦ P * Q / (q + J * t)) _ t :=
    (hasDerivAt_const _ (P * Q)).fun_div (((hasDerivAt_id' _).const_mul J).const_add q) (by positivity)
  rw [hder.deriv]
  ring

end ReadDisturbanceInADramRow
